import Mathlib

/-!
# Surface-diffusion growth of undulations on a cylindrical void

A long, empty cylindrical void of radius r lies in a metal. Its surface energy γ is isotropic, and atoms move by surface diffusion alone; stress, electric current and grain boundaries are left out. The void surface advances into the metal at the normal speed B ∇ₛ²H, where H is the sum of the principal curvatures and B = Dₛ ν γ Ω² / (k_B T), with surface diffusivity Dₛ, areal density ν of mobile atoms and atomic volume Ω.

The void carries a small axisymmetric undulation of amplitude ep and wavenumber k along its axis. To first order, its amplitude grows at the rate σ = B k² (1/r² − k²). To second order, its surface area per length exceeds that of the straight cylinder of equal volume by Δa = π ep² (k² r² − 1) / (2r). The dimensionless wavenumber is x = k r.
-/

open Real

namespace SurfaceDiffusionGrowthOfUndulationsOn

/-- The rate of change of the excess area per length, 2σ Δa, equals −π B k² ep² (1 − k² r²)² / r³. -/
theorem excess_area_rate_eq_neg_mul_sq (r k B ep : ℝ) (hr : 0 < r) (hk : 0 < k) (hB : 0 < B) (hep : 0 < ep) :
    π * ep ^ 2 / r * (k ^ 2 * r ^ 2 - 1) * B * k ^ 2 * (1 / r ^ 2 - k ^ 2) = (-π) * B * k ^ 2 * ep ^ 2 * (1 - k ^ 2 * r ^ 2) ^ 2 / r ^ 3 := by
  field_simp
  ring

/-- The growth rate in units of B/r⁴, x² − x⁴, equals 1/4 minus the square of x² − 1/2. -/
theorem scaled_growth_rate_complete_square (x : ℝ) (hx : 0 < x) :
    x ^ 2 - x ^ 4 = 1 / 4 - (x ^ 2 - 1 / 2) ^ 2 := by
  ring

end SurfaceDiffusionGrowthOfUndulationsOn
